import Mathlib

/-!
# Charge transport by independent ion clusters

Ions in a neutral solvent travel in clusters that move independently, and a free ion counts as a cluster of one.

In the first theorem, clusters of charge number zk and diffusivity d1 are at equilibrium in a uniform field E along the position xx. Their concentration is proportional to exp(zk·fe·xx), with fe = FE/(RT), and drift and diffusion cancel.

In the second, a cluster holds ka cations of charge number zp and la anions of charge number −zm.

In the third, free Cu²⁺ with diffusivity d1 and the aggregate Cu₂(SO₄)₃²⁻ with diffusivity d4 have equal concentrations. The cation transference number is the share of the current carried by cations in all clusters, at uniform composition. Each kind drifts at a velocity proportional to its charge number times its diffusivity.
-/

open Real

namespace ChargeTransportByIndependentIonClusters

/-- For positively charged clusters with a Boltzmann concentration profile, the diffusivity times the relative concentration gradient is d1·zk·fe. This is the drift velocity that balances diffusion. -/
theorem drift_velocity_from_boltzmann_profile (d1 zk fe xx : ℝ) (hd1 : 0 < d1) (hzk : 0 < zk) (hfe : 0 < fe) (hxx : 0 < xx) :
    d1 * deriv (fun xx ↦ exp (zk * fe * xx)) xx / exp (zk * fe * xx) = d1 * zk * fe := by
  have hder : HasDerivAt (fun xx ↦ exp (zk * fe * xx)) _ xx :=
    ((hasDerivAt_id' _).const_mul (zk * fe)).exp
  rw [hder.deriv]
  field_simp

/-- The squared charge number of a cluster minus the sum of the squared charge numbers of its ions equals the contributions from cation–cation, anion–anion and cation–anion pairs. -/
theorem cluster_charge_sq_sub_self_terms (zp zm ka la : ℝ) (hzp : 0 < zp) (hzm : 0 < zm) (hka : 0 < ka) (hla : 0 < la) :
    (zp * ka - zm * la) ^ 2 - zp ^ 2 * ka - zm ^ 2 * la = zp ^ 2 * ka * (ka - 1) + zm ^ 2 * la * (la - 1) - 2 * zp * zm * ka * la := by
  ring

/-- For equal concentrations of free Cu²⁺ and Cu₂(SO₄)₃²⁻, the ratio of the cation current to the total current simplifies to (d1 − 2·d4)/(d1 + d4). -/
theorem cation_transference_number_copper_sulfate_aggregate (d1 d4 : ℝ) (hd1 : 0 < d1) (hd4 : 0 < d4) :
    2 * (1 * 2 * d1 + 2 * (-2) * d4) / (4 * d1 + 4 * d4) = (d1 - 2 * d4) / (d1 + d4) := by
  field_simp
  ring

end ChargeTransportByIndependentIonClusters
